import Mathlib

/-!
# Conduction-band valley shifts in a biaxially strained (001) film

A cubic crystal film with surface normal z = [001] has six equivalent conduction-band minima on the ⟨001⟩ axes, two along z and four in the plane. The film is under equal in-plane tension along x and y, and its surface is free of stress. The in-plane strain is ep, and the strain along z is −2·c12/c11·ep, where c11 and c12 are the cubic elastic constants. The trace of the strain tensor is tr. To first order in strain, a valley shifts in energy by Xd·tr plus Xu times the strain along its axis, where Xd and Xu are deformation potentials. E2 is this shift for each of the two valleys along z, E4 for each of the four in-plane valleys. The constants c11, c12, Xu, Xd and the strain ep are taken as positive.
-/

open Real

namespace ConductionBandValleyShiftsInA

/-- The mean energy shift of the six valleys is the trace of the strain times Xd + Xu/3. -/
theorem mean_valley_shift_eq_trace_term (c11 c12 Xu Xd ep tr E2 E4 : ℝ) (hc11 : 0 < c11) (hc12 : 0 < c12) (hXu : 0 < Xu)
    (hXd : 0 < Xd) (hep : 0 < ep) (etr : tr = 2 * ep - 2 * c12 / c11 * ep)
    (eE2 : E2 = Xd * tr - Xu * 2 * c12 / c11 * ep) (eE4 : E4 = Xd * tr + Xu * ep) :
    (2 * E2 + 4 * E4) / 6 = (Xd + Xu / 3) * tr := by
  subst eE4 eE2 etr
  ring

/-- Measured from the mean shift of the six valleys, the two valleys along the film normal shift by −(2/3)·Xu·(1 + 2·c12/c11)·ep. -/
theorem normal_valley_shift_from_mean (c11 c12 Xu Xd ep tr E2 E4 : ℝ) (hc11 : 0 < c11) (hc12 : 0 < c12) (hXu : 0 < Xu)
    (hXd : 0 < Xd) (hep : 0 < ep) (etr : tr = 2 * ep - 2 * c12 / c11 * ep)
    (eE2 : E2 = Xd * tr - Xu * 2 * c12 / c11 * ep) (eE4 : E4 = Xd * tr + Xu * ep) :
    E2 - (2 * E2 + 4 * E4) / 6 = (-2) * Xu * (1 + 2 * c12 / c11) * ep / 3 := by
  subst eE4 eE2 etr
  ring

end ConductionBandValleyShiftsInA
